import Mathlib

/-!
# Contrast of an electron scattering mask: the error from a misplaced membrane factor

A scattering mask is a uniform membrane partly covered by a scatterer. Atoms scatter electrons elastically and independently; an aperture stops those deflected beyond a given angle, and rescattering is neglected. J0 is the incident intensity, z the depth in a homogeneous layer, and kap its attenuation coefficient (number density times cross-section beyond the aperture angle, summed over kinds of atom).

The contrast is (I₁ − I₂)/(I₁ + I₂), where I₁ and I₂ are the intensities passing the aperture from bare and covered regions. With transmissions exp(−τ) for the scatterer and exp(−μ) for the membrane, the correct contrast is cs = tanh(τ/2). Wrongly omitting the membrane's attenuation from I₁ gives tanh((τ + μ)/2), which leaves the spurious contrast bs = tanh(μ/2) without any scatterer. By the addition theorem for tanh, taken as given here, the wrong contrast equals (cs + bs)/(1 + bs·cs).
-/

open Real

namespace ContrastOfAnElectronScatteringMask

/-- For positive J0, kap and z, the derivative of the intensity J0·exp(−kap·z) with respect to the depth z is −kap times that intensity. -/
theorem exponential_intensity_satisfies_attenuation_equation (J0 kap z : ℝ) (hJ0 : 0 < J0) (hkap : 0 < kap) (hz : 0 < z) :
    deriv (fun z ↦ J0 * exp ((-kap) * z)) z = (-kap) * J0 * exp ((-kap) * z) := by
  have hder : HasDerivAt (fun z ↦ J0 * exp ((-kap) * z)) _ z :=
    ((hasDerivAt_id' _).const_mul (-kap)).exp.const_mul J0
  rw [hder.deriv]
  ring

/-- For positive cs and bs, the wrong contrast (cs + bs)/(1 + bs·cs) minus the correct contrast cs equals bs·(1 − cs²)/(1 + bs·cs). -/
theorem wrong_minus_correct_contrast_closed_form (cs bs : ℝ) (hcs : 0 < cs) (hbs : 0 < bs) :
    (cs + bs) / (1 + bs * cs) - cs = bs * (1 - cs ^ 2) / (1 + bs * cs) := by
  field_simp
  ring

/-- For positive cs and bs, the derivative of the contrast error bs·(1 − cs²)/(1 + bs·cs) with respect to the correct contrast cs, at fixed spurious contrast bs, is −bs·(2·cs + bs + bs·cs²)/(1 + bs·cs)². -/
theorem contrast_error_derivative_wrt_correct_contrast (cs bs : ℝ) (hcs : 0 < cs) (hbs : 0 < bs) :
    deriv (fun cs ↦ bs * (1 - cs ^ 2) / (1 + bs * cs)) cs = (-bs) * (2 * cs + bs + bs * cs ^ 2) / (1 + bs * cs) ^ 2 := by
  have hder : HasDerivAt (fun cs ↦ bs * (1 - cs ^ 2) / (1 + bs * cs)) _ cs :=
    ((((hasDerivAt_id' _).fun_pow 2).const_sub 1).const_mul bs).fun_div (((hasDerivAt_id' _).const_mul bs).const_add 1) (by positivity)
  rw [hder.deriv]
  ring

end ContrastOfAnElectronScatteringMask
